import Mathlib

/-!
# Decay of excess carriers by linear and bimolecular recombination

A uniformly excited semiconductor layer holds equal excess densities n of electrons and holes. After t = 0 there is no generation, and no carriers cross the boundaries. Pairs recombine only through deep levels, at the rate k·n, and band to band, at the net rate b times the difference between the product of the total electron and hole densities and its equilibrium value. The balance is dn/dt = −a·n − b·n².

In the theorems, b is the bimolecular recombination coefficient, p and q are the equilibrium electron and hole densities, and x is the excess density. The linear recombination coefficient a = k + b(p + q) is the inverse of the linear lifetime. Further, t is the time since the excitation ended, n0 is the initial excess density, and nt is the value of the decay law at time t. All these quantities are positive.
-/

open Real

namespace DecayOfExcessCarriersByLinear

/-- The net band-to-band recombination rate b[(p + x)(q + x) − pq] is the sum of the term b(p + q)x, linear in the excess density x, and the quadratic term b·x². -/
theorem band_to_band_rate_splits_into_linear_and_quadratic_terms (b x p q : ℝ) (hb : 0 < b) (hx : 0 < x) (hp : 0 < p) (hq : 0 < q) :
    b * ((p + x) * (q + x) - p * q) = b * (p + q) * x + b * x ^ 2 := by
  ring

/-- At a time t > 0 where its denominator is nonzero, the decay law n(t) = a·n0·exp(−a·t) / (a + b·n0·(1 − exp(−a·t))) has the time derivative −a·nt − b·nt², where nt = n(t). -/
theorem decay_law_satisfies_rate_equation (t a b n0 nt : ℝ) (ht : 0 < t) (ha : 0 < a) (hb : 0 < b) (hn0 : 0 < n0)
    (hne : a + b * n0 * (1 - exp ((-a) * t)) ≠ 0)
    (ent : nt = a * n0 * exp ((-a) * t) / (a + b * n0 * (1 - exp ((-a) * t)))) :
    deriv (fun t ↦ a * n0 * exp ((-a) * t) / (a + b * n0 * (1 - exp ((-a) * t)))) t = (-a) * nt - b * nt ^ 2 := by
  subst ent
  have hder : HasDerivAt (fun t ↦ a * n0 * exp ((-a) * t) / (a + b * n0 * (1 - exp ((-a) * t)))) _ t :=
    (((hasDerivAt_id' _).const_mul (-a)).exp.const_mul (a * n0)).fun_div (((((hasDerivAt_id' _).const_mul (-a)).exp.const_sub 1).const_mul (b * n0)).const_add a) hne
  rw [hder.deriv]
  field_simp

end DecayOfExcessCarriersByLinear
